import Mathlib

/-!
# Exchange splitting of spin levels and a combined estimate of the Li⁺ 1s2s orbital exponent

Nn electrons singly occupy Nn real orthonormal orbitals. Their nonrelativistic, spin-free Hamiltonian, projected onto these states, is Qs − Js ΣPij, summed over pairs. Qs is the spin-independent energy and Js the exchange integral, assumed equal for all pairs. Pij = 1/2 + 2 si·sj interchanges spins i and j (spins in units of ħ). Elev is the energy of the level with total spin Sn.

For Li⁺ 1s2s with hydrogen-like orbitals, the common orbital exponent is estimated in two ways: from the singlet–triplet splitting, with standard deviation ua, and from the mean of the singlet and triplet energies, with first-order standard deviation ub. The errors of the two energies are assumed to have equal standard deviations. Under this condition the two estimates are uncorrelated to first order.
-/

open Real

namespace ExchangeSplittingOfSpinLevelsAnd

/-- The expression Nn(Nn − 1)/4 + Sn(Sn + 1) − 3Nn/4 for the value of ΣPij at total spin Sn equals Sn(Sn + 1) + Nn(Nn − 4)/4, for positive Sn and Nn. -/
theorem spin_interchange_sum_eigenvalue_simplifies (Sn Nn : ℝ) (hSn : 0 < Sn) (hNn : 0 < Nn) :
    Nn * (Nn - 1) / 4 + Sn * (Sn + 1) - 3 * Nn / 4 = Sn * (Sn + 1) + Nn * (Nn - 4) / 4 := by
  ring

/-- For positive Qs, Js, Sn and Nn, let Elev = Qs − Js[Sn(Sn + 1) + Nn(Nn − 4)/4]. The same energy formula at total spin Sn − 1 exceeds Elev by 2·Js·Sn. -/
theorem adjacent_spin_level_spacing (Qs Js Sn Nn Elev : ℝ) (hQs : 0 < Qs) (hJs : 0 < Js) (hSn : 0 < Sn) (hNn : 0 < Nn)
    (eElev : Elev = Qs - Js * (Sn * (Sn + 1) + Nn * (Nn - 4) / 4)) :
    Qs - Js * ((Sn - 1) * (Sn - 1 + 1) + Nn * (Nn - 4) / 4) - Elev = 2 * Js * Sn := by
  subst eElev
  ring

/-- For positive ua and ub and the weight w = ub²/(ua² + ub²), the expression w²·ua² + (1 − w)²·ub² for the variance of a weighted mean of two uncorrelated estimates equals 1/(1/ua² + 1/ub²). -/
theorem variance_of_inverse_variance_weighted_mean (ua ub : ℝ) (hua : 0 < ua) (hub : 0 < ub) :
    (ub ^ 2 / (ua ^ 2 + ub ^ 2)) ^ 2 * ua ^ 2 + (1 - ub ^ 2 / (ua ^ 2 + ub ^ 2)) ^ 2 * ub ^ 2 = 1 / (1 / ua ^ 2 + 1 / ub ^ 2) := by
  field_simp
  ring

end ExchangeSplittingOfSpinLevelsAnd
